import Mathlib

/-!
# WKB tunnelling exponent of a trapezoidal barrier

An electron of charge −q and constant mass m tunnels through a dielectric film of thickness d. The field is uniform, the voltage across the film is V, and image forces are neglected. The barrier height above the electron's energy falls linearly from φ at the entry to φ − qV at the exit, with 0 < qV < φ. The WKB transmission factor is exp(S), where S = −2∫₀ᵈ κ dx and κ = √(2m(φ − qVx/d))/ħ. At zero voltage the barrier is rectangular, with exponent S₀ = −2d√(2mφ)/ħ.

The variable s in the theorems is √((φ − qV)/φ), the square root of the ratio of exit height to entry height, so the trapezoid corresponds to 0 < s < 1. Evaluating the integral gives S/S₀ = 2(1 − s³)/(3(1 − s²)), which is taken as the starting point.
-/

open Real

namespace WkbTunnellingExponentOfATrapezoidal

/-- For s > 0 and s ≠ 1, the ratio S/S₀ = 2(1 − s³)/(3(1 − s²)) of the trapezoidal to the rectangular exponent equals (2/3)[s + 1/(1 + s)]. -/
theorem exponent_ratio_eq_two_thirds_bracket (s : ℝ) (hs : 0 < s) (hne : 3 * (1 - s ^ 2) ≠ 0) :
    2 * (1 - s ^ 3) / (3 * (1 - s ^ 2)) = 2 * (s + 1 / (1 + s)) / 3 := by
  grind

/-- For s > 0, the bracket s + 1/(1 + s) in the exponent ratio has derivative 1 − 1/(1 + s)² with respect to s. -/
theorem deriv_exponent_bracket (s : ℝ) (hs : 0 < s) :
    deriv (fun s ↦ s + 1 / (1 + s)) s = 1 - 1 / (1 + s) ^ 2 := by
  have hder : HasDerivAt (fun s ↦ s + 1 / (1 + s)) _ s :=
    (hasDerivAt_id' _).fun_add ((hasDerivAt_const _ 1).fun_div ((hasDerivAt_id' _).const_add 1) (by positivity))
  rw [hder.deriv]
  ring

end WkbTunnellingExponentOfATrapezoidal
